import Mathlib

/-!
# Hydrogen from broken Si–H bonds diffusing to an absorbing sink

Si–H bonds break at an interface (x = 0) and release hydrogen atoms, which diffuse with constant diffusivity D through an oxide of thickness l to a sink at x = l, where their concentration vanishes. For a slowly changing interface concentration H₀, the profile is H₀(1 − x/l) + h, with first-order correction h = (1/D)(dH₀/dt)(x²/2 − x³/(6l) − lx/3).

The symbol v = N/N₀ is the broken fraction of the N₀ initial bonds per area. Breaking (rate k_f) and repassivation (coefficient k_r) are assumed to balance, k_r·N·H₀ = k_f(N₀ − N), and bonds are lost at the steady flux, dN/dt = D·H₀/l. This gives (v/(1 − v))·dv/dt = D·k_f/(k_r·l·N₀), with integrated form −v − log(1 − v) = D·k_f·t/(k_r·l·N₀), where t is time and log is the natural logarithm.
-/

open Real

namespace HydrogenFromBrokenSiHBonds

/-- For a positive oxide thickness l, the spatial factor x²/2 − x³/(6l) − lx/3 of the correction to the linear hydrogen profile is zero at the sink, x = l. -/
theorem profile_correction_vanishes_at_sink (l : ℝ) (hl : 0 < l) :
    l ^ 2 / 2 - l ^ 3 / (6 * l) - l * l / 3 = 0 := by
  field_simp
  ring

/-- For v > 0 and v ≠ 1, the derivative of −v − log(1 − v) with respect to the broken-bond fraction v is v/(1 − v). -/
theorem derivative_of_bond_exhaustion_function (v : ℝ) (hv : 0 < v) (hne : 1 - v ≠ 0) :
    deriv (fun v ↦ (-v) - log (1 - v)) v = v / (1 - v) := by
  have hder : HasDerivAt (fun v ↦ (-v) - log (1 - v)) _ v :=
    (hasDerivAt_id' _).fun_neg.fun_sub (((hasDerivAt_id' _).const_sub 1).log hne)
  rw [hder.deriv]
  field_simp
  ring

end HydrogenFromBrokenSiHBonds
